import Mathlib

/-!
# Self-heating of a transistor: response to a small drain voltage step

A transistor at fixed gate voltage and ambient temperature has drain voltage V and drain current cur. Its channel has one temperature T, heat capacity cth and constant thermal resistance rt to ambient, and is heated by the power cur·V. The current follows voltage and temperature without delay. At the heated operating point, gg = ∂cur/∂V at fixed T is the isothermal output conductance, and be = −∂cur/∂T at fixed V is minus the temperature coefficient of the current. D2 = 1 + be·rt·V is the thermal feedback factor, and the static output conductance is (gg − be·rt·cur)/D2. A small voltage step dv is applied to the settled device. At time ti after the step, to first order, the channel temperature has changed by dT and the current by gg·dv − be·dT. V, cur, cth, rt, gg, be, dv and ti are taken positive.
-/

open Real

namespace SelfHeatingOfATransistorResponse

/-- The temperature change dT = [rt·(cur + gg·V)·dv/D2]·(1 − exp(−ti·D2/(rt·cth))) satisfies the linearized heat balance: cth times its time derivative equals the extra power cur·dv + V·(gg·dv − be·dT) minus the extra heat flow dT/rt to ambient. -/
theorem step_response_satisfies_linearized_heat_balance (V rt be ti cth cur gg dv D2 dT : ℝ) (hV : 0 < V) (hrt : 0 < rt) (hbe : 0 < be)
    (hti : 0 < ti) (hcth : 0 < cth) (hcur : 0 < cur) (hgg : 0 < gg) (hdv : 0 < dv)
    (eD2 : D2 = 1 + be * rt * V)
    (edT : dT = rt * (cur + gg * V) * dv / D2 * (1 - exp ((-ti) * D2 / (rt * cth)))) :
    cth * deriv (fun ti ↦ rt * (cur + gg * V) * dv / (1 + be * rt * V) * (1 - exp ((-ti) * (1 + be * rt * V) / (rt * cth)))) ti = cur * dv + V * (gg * dv - be * dT) - dT / rt := by
  subst edT eD2
  have hder : HasDerivAt (fun ti ↦ rt * (cur + gg * V) * dv / (1 + be * rt * V) * (1 - exp ((-ti) * (1 + be * rt * V) / (rt * cth)))) _ ti :=
    ((((hasDerivAt_id' _).fun_neg.mul_const (1 + be * rt * V)).div_const (rt * cth)).exp.const_sub 1).const_mul (rt * (cur + gg * V) * dv / (1 + be * rt * V))
  rw [hder.deriv]
  field_simp
  ring

/-- The current change per unit voltage step, gg − be·rt·(cur + gg·V)/D2, formed with the settled temperature change per volt rt·(cur + gg·V)/D2, equals the static output conductance (gg − be·rt·cur)/D2. -/
theorem settled_step_ratio_eq_static_conductance (V rt be cur gg D2 : ℝ) (hV : 0 < V) (hrt : 0 < rt) (hbe : 0 < be) (hcur : 0 < cur)
    (hgg : 0 < gg) (eD2 : D2 = 1 + be * rt * V) :
    gg - be * rt * (cur + gg * V) / D2 = (gg - be * rt * cur) / D2 := by
  subst eD2
  field_simp
  ring

end SelfHeatingOfATransistorResponse
